import Mathlib

/-!
# Interference in Fowler–Nordheim tunnelling: flux balance and phase derivative of the modulation factor

Electrons tunnel through a triangular oxide barrier, cross a distance L in the oxide conduction band and are partly reflected at the anode with amplitude r. One crossing leaves the fraction et = exp(−L/λ) of the flux unscattered, λ being the mean free path. Scattered electrons no longer interfere and are collected by the anode. The unscattered waves interfere and multiply the current by M = (1 − ρ²)/(1 − 2ρ cos Φ + ρ²), where ρ = |r|·exp(−L/λ) is the amplitude factor and Φ the phase of one round trip between the end of the barrier and the anode, reflection phases included.

The symbol rh has two meanings: in the flux balance it is |r|, and in the derivative of M it is ρ. Ph is Φ.
-/

open Real

namespace InterferenceInFowlerNordheimTunnellingFlux

/-- For a unit of outgoing flux, with rh = |r|, the part 1 − et scattered on the way out, the part et·(1 − rh²) entering the anode unscattered and the part et·rh²·(1 − et) scattered on the way back add up to 1 − (et·rh)². -/
theorem collected_flux_fractions_sum (rh et : ℝ) (hrh : 0 < rh) (het : 0 < et) :
    1 - et + et * (1 - rh ^ 2) + et * rh ^ 2 * (1 - et) = 1 - (et * rh) ^ 2 := by
  ring

/-- At fixed round-trip amplitude factor rh = ρ > 0, and where D = 1 − 2ρ cos Φ + ρ² is nonzero, the derivative of the modulation factor M = (1 − ρ²)/D with respect to the phase Φ is −2ρ(1 − ρ²) sin Φ / D². -/
theorem modulation_factor_deriv_phase (Ph rh : ℝ) (hrh : 0 < rh) (hne : 1 - 2 * rh * cos Ph + rh ^ 2 ≠ 0)
    (hne1 : (1 - 2 * rh * cos Ph + rh ^ 2) ^ 2 ≠ 0) :
    deriv (fun Ph ↦ (1 - rh ^ 2) / (1 - 2 * rh * cos Ph + rh ^ 2)) Ph = (-2) * rh * (1 - rh ^ 2) * sin Ph / (1 - 2 * rh * cos Ph + rh ^ 2) ^ 2 := by
  have hder : HasDerivAt (fun Ph ↦ (1 - rh ^ 2) / (1 - 2 * rh * cos Ph + rh ^ 2)) _ Ph :=
    (hasDerivAt_const _ (1 - rh ^ 2)).fun_div ((((hasDerivAt_id' _).cos.const_mul (2 * rh)).const_sub 1).add_const (rh ^ 2)) hne
  rw [hder.deriv]
  ring

end InterferenceInFowlerNordheimTunnellingFlux
